import Mathlib

/-!
# Nonlocal correction to the Casimir–Polder potential above a metal

A ground-state atom rests at distance L above a metal at zero temperature. The metal's electrons form a frictionless fluid (plasma frequency ωₚ, pressure-wave speed β) that cannot cross the surface. The local (β=0) Casimir–Polder potential U₀ is −C₃/L³ in the near zone (c→∞) and −C₄/L⁴ in the far zone; U₁ is its first nonlocal correction.

At imaginary frequency ξ and lateral wave number k, transverse waves have decay constants κ=√(k²+ξ²/c²) outside and κₘ=√(κ²+ωₚ²/c²) inside. The permittivity ε=1+ωₚ²/ξ² appears as ep, epsy and epsu. Dimensionless variables are y=ys=ξ/ωₚ, Ks=cκ/ωₚ, Lam=ωₚL/c, v=2κL, u=ξ/(cκ) and sg=σ=κₘ/(εκ). The local p-wave reflection coefficient is (1−σ)/(1+σ); rby is its near-zone value.

The symbol ell is the charge-layer thickness ℓ=β/√(ξ²+ωₚ²) in the reflection correction, a weighted frequency mean ℓ_near of ℓε/(ε+1) in near-zone potentials, and the static screening length ℓ₀=β/ωₚ in far-zone potentials.
-/

open Real

namespace NonlocalCorrectionToTheCasimirPolder

/-- With Ks = v/(2·Lam), ys = u·Ks and the permittivity epsu = 1 + 1/ys², the expression u²·Ks·√(1 + Ks²)/(1 + ys²) equals √(Ks² + 1)/(epsu·Ks), which is σ = κₘ/(εκ) in dimensionless variables. -/
theorem sigma_in_dimensionless_variables (v Lam u Ks ys epsu sg : ℝ) (hv : 0 < v) (hLam : 0 < Lam) (hu : 0 < u)
    (eKs : Ks = v / (2 * Lam)) (eys : ys = u * Ks) (eepsu : epsu = 1 + 1 / ys ^ 2)
    (esg : sg = u ^ 2 * Ks * √(1 + Ks ^ 2) / (1 + ys ^ 2)) :
    sg = √(Ks ^ 2 + 1) / (epsu * Ks) := by
  subst esg eepsu eys eKs
  field_simp
  ring

/-- The first-order change of the p-wave reflection coefficient, −2(1 − 1/ε)k²ℓ/[κ(1 + σ)²], taken at the near-zone values κ = κₘ = k, equals −2kℓ·ε/(ε + 1) times the local coefficient (ε − 1)/(ε + 1). -/
theorem near_zone_first_order_p_reflection_correction (k ell ep : ℝ) (hk : 0 < k) (hell : 0 < ell) (hep : 0 < ep) :
    (-2) * ((1 - 1 / ep) * k ^ 2 * ell / k) / (1 + k / (ep * k)) ^ 2 = (-2) * k * ell * ((ep - 1) / (ep + 1)) * ep / (ep + 1) := by
  field_simp

/-- For a surface receded by ℓ_near, the near-zone potential in units of C₃ is −1/(L + ℓ_near)³. Its derivative with respect to ℓ_near at ℓ_near = 0 is 3/L⁴. -/
theorem near_zone_potential_derivative_in_surface_recession (L : ℝ) (hL : 0 < L) (hne : (L + 0) ^ 3 ≠ 0) :
    deriv (fun ell ↦ (-1) / (L + ell) ^ 3) 0 = 3 / L ^ 4 := by
  have hder : HasDerivAt (fun ell ↦ (-1) / (L + ell) ^ 3) _ 0 :=
    (hasDerivAt_const _ (-1)).fun_div (((hasDerivAt_id' _).const_add L).fun_pow 3) (by positivity)
  rw [hder.deriv]
  field_simp
  ring

/-- The L-derivative of the near-zone correction U₁/C₃ = 3ℓ_near/L⁴, divided by the L-derivative of −U₀/C₃ = 1/L³, is 4ℓ_near/L. This ratio is the first-order fractional reduction of the force. -/
theorem near_zone_fractional_force_reduction (ell L : ℝ) (hell : 0 < ell) (hL : 0 < L) (hne : deriv (fun L ↦ 1 / L ^ 3) L ≠ 0) :
    deriv (fun L ↦ 3 * ell / L ^ 4) L / deriv (fun L ↦ 1 / L ^ 3) L = 4 * ell / L := by
  have hder1 : HasDerivAt (fun L ↦ 3 * ell / L ^ 4) _ L :=
    (hasDerivAt_const _ (3 * ell)).fun_div ((hasDerivAt_id' _).fun_pow 4) (by positivity)
  have hder2 : HasDerivAt (fun L ↦ 1 / L ^ 3) _ L :=
    (hasDerivAt_const _ 1).fun_div ((hasDerivAt_id' _).fun_pow 3) (by positivity)
  rw [hder1.deriv, hder2.deriv]
  field_simp
  ring

/-- For the far-zone potential U₀/C₄ = −1/L⁴, the length 3ℓ₀/5 times dU₀/dL equals U₀ times the relative correction −12ℓ₀/(5L). -/
theorem far_zone_correction_equals_shift_times_slope (ell L : ℝ) (hell : 0 < ell) (hL : 0 < L) :
    3 * ell / 5 * deriv (fun L ↦ (-1) / L ^ 4) L = (-1) / L ^ 4 * ((-12) * ell / (5 * L)) := by
  have hder : HasDerivAt (fun L ↦ (-1) / L ^ 4) _ L :=
    (hasDerivAt_const _ (-1)).fun_div ((hasDerivAt_id' _).fun_pow 4) (by positivity)
  rw [hder.deriv]
  field_simp
  ring

/-- For a surface receded by 3ℓ₀/5, the far-zone potential in units of C₄ is −1/(L + 3ℓ₀/5)⁴. Its derivative with respect to ℓ₀ at ℓ₀ = 0 is 12/(5L⁵). -/
theorem far_zone_receded_potential_derivative_in_screening_length (L : ℝ) (hL : 0 < L) (hne : (L + 3 * 0 / 5) ^ 4 ≠ 0) :
    deriv (fun ell ↦ (-1) / (L + 3 * ell / 5) ^ 4) 0 = 12 / (5 * L ^ 5) := by
  have hder : HasDerivAt (fun ell ↦ (-1) / (L + 3 * ell / 5) ^ 4) _ 0 :=
    (hasDerivAt_const _ (-1)).fun_div (((((hasDerivAt_id' _).const_mul 3).div_const 5).const_add L).fun_pow 4) (by positivity)
  rw [hder.deriv]
  field_simp
  ring

/-- The L-derivative of the far-zone correction U₁/C₄ = 12ℓ₀/(5L⁵), divided by the L-derivative of −U₀/C₄ = 1/L⁴, is 3ℓ₀/L. This ratio is the first-order fractional reduction of the force. -/
theorem far_zone_fractional_force_reduction (ell L : ℝ) (hell : 0 < ell) (hL : 0 < L) (hne : deriv (fun L ↦ 1 / L ^ 4) L ≠ 0) :
    deriv (fun L ↦ 12 * ell / (5 * L ^ 5)) L / deriv (fun L ↦ 1 / L ^ 4) L = 3 * ell / L := by
  have hder1 : HasDerivAt (fun L ↦ 12 * ell / (5 * L ^ 5)) _ L :=
    (hasDerivAt_const _ (12 * ell)).fun_div (((hasDerivAt_id' _).fun_pow 5).const_mul 5) (by positivity)
  have hder2 : HasDerivAt (fun L ↦ 1 / L ^ 4) _ L :=
    (hasDerivAt_const _ 1).fun_div ((hasDerivAt_id' _).fun_pow 4) (by positivity)
  rw [hder1.deriv, hder2.deriv]
  field_simp
  ring

/-- For the permittivity ε = 1 + 1/y², with y = ξ/ωₚ, the local near-zone reflection coefficient (ε − 1)/(ε + 1) equals 1/(1 + 2y²). -/
theorem near_zone_local_reflection_for_plasma_permittivity (y epsy rby : ℝ) (hy : 0 < y) (eepsy : epsy = 1 + 1 / y ^ 2)
    (erby : rby = 1 / (1 + 2 * y ^ 2)) :
    rby = (epsy - 1) / (epsy + 1) := by
  subst erby eepsy
  field_simp
  ring

end NonlocalCorrectionToTheCasimirPolder
